import Mathlib

/-!
# Figure of merit of a multichannel gallium nitride transistor with contacts

A model gallium nitride transistor blocks voltage v between two parallel contacts. With mean blocking field f, their spacing is L = v/f. Identical parallel channels, reached by both contacts, have a combined sheet resistance rs, uniform over L; doubling their number halves rs. The on-state is ohmic. Each contact has resistance rc, normalised to width and including the part under the metal, and adds a length lc to the cell.

The specific on-resistance, resistance times area, is

R_sp = (rs·v/f + 2·rc)(v/f + 2·lc).

The figure of merit v²/R_sp, called gf, is then

gf = f²/[rs·(1 + 2·lc·f/v)(1 + b)],

where b = 2·rc·f/(rs·v) is the resistance of both contacts divided by that of the channels. All quantities are positive, except where rc and lc are set to zero.
-/

open Real

namespace FigureOfMeritOfAMultichannel

/-- With zero contact resistance and zero contact length, the expression for the figure of merit reduces to f²/rs. -/
theorem figure_of_merit_without_contact_resistance_or_length (f v rs : ℝ) (hf : 0 < f) (hv : 0 < v) (hrs : 0 < rs)
    (hne : rs * (1 + 2 * 0 * f / v) * (1 + 2 * 0 * f / (rs * v)) ≠ 0) :
    f ^ 2 / (rs * (1 + 2 * 0 * f / v) * (1 + 2 * 0 * f / (rs * v))) = f ^ 2 / rs := by
  ring

/-- Halving the sheet resistance rs at fixed f, v, rc and lc multiplies the figure of merit by (1 + b)/(1/2 + b), where b = 2·rc·f/(rs·v). -/
theorem figure_of_merit_gain_on_halving_sheet_resistance (f v rs rc lc gf : ℝ) (hf : 0 < f) (hv : 0 < v) (hrs : 0 < rs) (hrc : 0 < rc)
    (hlc : 0 < lc)
    (egf : gf = f ^ 2 / (rs * (1 + 2 * lc * f / v) * (1 + 2 * rc * f / (rs * v)))) :
    f ^ 2 / (rs / 2 * (1 + 2 * lc * f / v) * (1 + 2 * rc * f / (rs / 2 * v))) / gf = (1 + 2 * rc * f / (rs * v)) / (1 / 2 + 2 * rc * f / (rs * v)) := by
  subst egf
  field_simp

/-- At fixed f, v, rc and lc, the derivative of the specific on-resistance with respect to the sheet resistance rs is (v/f)(v/f + 2·lc), the contact spacing times the cell length. -/
theorem derivative_of_specific_on_resistance_in_sheet_resistance (f v rs rc lc : ℝ) (hf : 0 < f) (hv : 0 < v) (hrs : 0 < rs) (hrc : 0 < rc) (hlc : 0 < lc) :
    deriv (fun rs ↦ (rs * v / f + 2 * rc) * (v / f + 2 * lc)) rs = v / f * (v / f + 2 * lc) := by
  have hder : HasDerivAt (fun rs ↦ (rs * v / f + 2 * rc) * (v / f + 2 * lc)) _ rs :=
    ((((hasDerivAt_id' _).mul_const v).div_const f).add_const (2 * rc)).mul_const (v / f + 2 * lc)
  rw [hder.deriv]
  ring

end FigureOfMeritOfAMultichannel
